import Mathlib

/-!
# McClure dispersion and Cohen anisotropy of a two-band electron pocket

In a non-magnetic crystal with inversion symmetry, a conduction and a valence doublet of opposite parity have their edges at the same inversion-symmetric wavevector, separated by gap. The energy en is counted from the conduction edge; in the anisotropy it is the Fermi energy. The momentum component p2 along axis 2 is counted from the extremum.

Second-order terms are kept along axis 2 alone. With them, the doublet energies before interband coupling are p2²/(2M) and −gap − p2²/(2Mp), which defines the masses M and Mp. The squared interband coupling contains gap·p1²/(2ms), which defines the mass ms for the momentum p1 along axis 1. In the Cohen form this coupling has no p2² term. As is the pocket's half-length along axis 2 divided by the semi-axis along axis 1 of its central section, both in momentum.
-/

open Real

namespace McclureDispersionAndCohenAnisotropyOf

/-- The product of the energy distances from the two uncoupled doublets, divided by the gap, equals the Lax term en(1 + en/gap) minus a p2² term with an energy-dependent coefficient and minus a quartic term in p2. -/
theorem mcclure_left_side_expansion (en gap p2 M Mp : ℝ) (hen : 0 < en) (hgap : 0 < gap) (hp2 : 0 < p2) (hM : 0 < M)
    (hMp : 0 < Mp) :
    (en - p2 ^ 2 / (2 * M)) * (en + gap + p2 ^ 2 / (2 * Mp)) / gap = en * (1 + en / gap) - p2 ^ 2 / (2 * M) * (1 + en / gap * (1 - M / Mp)) - p2 ^ 4 / (4 * M * Mp * gap) := by
  field_simp
  ring

/-- The derivative of the Cohen-form anisotropy with respect to the Fermi energy is minus the anisotropy divided by twice the sum of the Fermi energy and the gap. -/
theorem deriv_cohen_anisotropy_fermi_energy (en gap M ms As : ℝ) (hen : 0 < en) (hgap : 0 < gap) (hM : 0 < M) (hms : 0 < ms)
    (eAs : As = √(M / (ms * (1 + en / gap)))) :
    deriv (fun en ↦ √(M / (ms * (1 + en / gap)))) en = (-As) / (2 * (en + gap)) := by
  subst eAs
  have hder : HasDerivAt (fun en ↦ √(M / (ms * (1 + en / gap)))) _ en :=
    ((hasDerivAt_const _ M).fun_div ((((hasDerivAt_id' _).div_const gap).const_add 1).const_mul ms) (by positivity)).sqrt (by positivity)
  rw [hder.deriv]
  grind

end McclureDispersionAndCohenAnisotropyOf
